import Mathlib

/-!
# Cyclotron masses, gap and thickness of a film with nonparabolic subbands

A semiconductor film of thickness Ls confines electrons between walls where the conduction amplitude vanishes. Coupling between conduction and valence states makes the band nonparabolic: the energy Ek, counted from the conduction-band edge, is the positive root of Ek·(1 + Ek/Gs) = hb²(q² + ks²)/(2·ms). Here Gs is the gap, ms the band-edge electron mass, hb the reduced Planck constant, ks the in-plane wave vector and q the wave vector across the film, nπ/Ls in subband n. The cyclotron mass is hb²·ks divided by the derivative of the energy with respect to ks at fixed q.

E1s and E2s are the bottoms (ks = 0) of the first and second subbands. The cyclotron masses there are mc1 and mc2, also written M1 and M2, and DD is the spacing E2s − E1s. The thickness equals π·hb·√3 times 1/√((M1 + M2)·DD).
-/

open Real

namespace CyclotronMassesGapAndThicknessOf

/-- In a subband of the nonparabolic band, the cyclotron mass at energy Ek equals the band-edge mass times 1 + 2·Ek/Gs. -/
theorem cyclotron_mass_linear_in_energy (ks Gs hb ms q Ek : ℝ) (hks : 0 < ks) (hGs : 0 < Gs) (hhb : 0 < hb) (hms : 0 < ms)
    (hq : 0 < q)
    (hne : deriv (fun ks ↦ Gs / 2 * (√(1 + 2 * hb ^ 2 * (q ^ 2 + ks ^ 2) / (ms * Gs)) - 1)) ks ≠ 0)
    (eEk : Ek = Gs / 2 * (√(1 + 2 * hb ^ 2 * (q ^ 2 + ks ^ 2) / (ms * Gs)) - 1)) :
    hb ^ 2 * ks / deriv (fun ks ↦ Gs / 2 * (√(1 + 2 * hb ^ 2 * (q ^ 2 + ks ^ 2) / (ms * Gs)) - 1)) ks = ms * (1 + 2 * Ek / Gs) := by
  subst eEk
  have hder : HasDerivAt (fun ks ↦ Gs / 2 * (√(1 + 2 * hb ^ 2 * (q ^ 2 + ks ^ 2) / (ms * Gs)) - 1)) _ ks :=
    ((((((((hasDerivAt_id' _).fun_pow 2).const_add (q ^ 2)).const_mul (2 * hb ^ 2)).div_const (ms * Gs)).const_add 1).sqrt (by positivity)).sub_const 1).const_mul (Gs / 2)
  rw [hder.deriv]
  field_simp
  ring

/-- The gap equals twice the band-edge mass times the spacing of the first two subband bottoms, divided by the difference of their cyclotron masses. -/
theorem gap_from_cyclotron_masses_and_subband_spacing (Ls Gs hb ms E1s E2s mc1 mc2 : ℝ) (hLs : 0 < Ls) (hGs : 0 < Gs) (hhb : 0 < hb)
    (hms : 0 < ms) (hne : mc2 - mc1 ≠ 0)
    (eE1s : E1s = Gs / 2 * (√(1 + 2 * hb ^ 2 * π ^ 2 / (ms * Gs * Ls ^ 2)) - 1))
    (eE2s : E2s = Gs / 2 * (√(1 + 8 * hb ^ 2 * π ^ 2 / (ms * Gs * Ls ^ 2)) - 1))
    (emc1 : mc1 = ms * (1 + 2 * E1s / Gs)) (emc2 : mc2 = ms * (1 + 2 * E2s / Gs)) :
    2 * ms * (E2s - E1s) / (mc2 - mc1) = Gs := by
  subst emc2 emc1 eE2s eE1s
  grind

/-- For a thickness proportional to 1/√((M1 + M2)·DD), the derivative of its logarithm with respect to the logarithm of the first cyclotron mass is −M1/(2(M1 + M2)), with the second mass and the spacing held fixed. -/
theorem relative_sensitivity_of_thickness_to_first_mass (M1 M2 DD : ℝ) (hM1 : 0 < M1) (hM2 : 0 < M2) (hDD : 0 < DD) :
    M1 * deriv (fun M1 ↦ log (1 / √((M1 + M2) * DD))) M1 = (-M1) / (2 * (M1 + M2)) := by
  have hder : HasDerivAt (fun M1 ↦ log (1 / √((M1 + M2) * DD))) _ M1 :=
    ((hasDerivAt_const _ 1).fun_div ((((hasDerivAt_id' _).add_const M2).mul_const DD).sqrt (by positivity)) (by positivity)).log (by positivity)
  rw [hder.deriv]
  field_simp
  rw [Real.sq_sqrt (by positivity)]
  ring

/-- For a thickness proportional to 1/√((M1 + M2)·DD), the derivative of its logarithm with respect to the logarithm of the second cyclotron mass is −M2/(2(M1 + M2)), with the first mass and the spacing held fixed. -/
theorem relative_sensitivity_of_thickness_to_second_mass (M1 M2 DD : ℝ) (hM1 : 0 < M1) (hM2 : 0 < M2) (hDD : 0 < DD) :
    M2 * deriv (fun M2 ↦ log (1 / √((M1 + M2) * DD))) M2 = (-M2) / (2 * (M1 + M2)) := by
  have hder : HasDerivAt (fun M2 ↦ log (1 / √((M1 + M2) * DD))) _ M2 :=
    ((hasDerivAt_const _ 1).fun_div ((((hasDerivAt_id' _).const_add M1).mul_const DD).sqrt (by positivity)) (by positivity)).log (by positivity)
  rw [hder.deriv]
  field_simp
  rw [Real.sq_sqrt (by positivity)]
  ring

end CyclotronMassesGapAndThicknessOf
